import Mathlib

/-!
# Conversion of hydrogen chloride over a liquid metal source

A pure liquid metal M reacts with hydrogen chloride by the single reaction M(l) + HCl(g) ⇌ MCl(g) + ½ H₂(g), with equilibrium constant K. The gas is an ideal mixture at uniform temperature and constant total pressure P, in units of the standard pressure, and leaves in equilibrium with the liquid. The feed contains HCl with mole fraction y and H₂ with mole fraction z; the rest is inert. The conversion x is the fraction of the entering HCl that leaves as MCl. The material balance and Dalton's law give the hydrogen pressure at conversion x as P(2z + yx)/(2 + yx), while its inlet value is zP. As K → ∞, the ratio of the unreacted fractions 1 − x with and without hydrogen in the feed, at equal y, P and K, tends to √(1 + 2z/y). The theorems take x, y, z and P positive.
-/

open Real

namespace ConversionOfHydrogenChlorideOverA

/-- Per mole of feed, the amounts y(1 − x) of HCl, yx of MCl, z + yx/2 of H₂ and 1 − y − z of inert gas add up to 1 + yx/2. -/
theorem total_gas_amount_per_mole_of_feed (x y z : ℝ) (hx : 0 < x) (hy : 0 < y) (hz : 0 < z) :
    y * (1 - x) + y * x + (z + y * x / 2) + (1 - y - z) = 1 + y * x / 2 := by
  ring

/-- At fixed conversion x, HCl feed fraction y and total pressure P, the derivative of the hydrogen pressure with respect to the H₂ feed fraction z is 2P/(2 + yx). -/
theorem hydrogen_pressure_deriv_wrt_feed_hydrogen_fraction (x y z P : ℝ) (hx : 0 < x) (hy : 0 < y) (hz : 0 < z) (hP : 0 < P) :
    deriv (fun z ↦ P * (2 * z + y * x) / (2 + y * x)) z = 2 * P / (2 + y * x) := by
  have hder : HasDerivAt (fun z ↦ P * (2 * z + y * x) / (2 + y * x)) _ z :=
    ((((hasDerivAt_id' _).const_mul 2).add_const (y * x)).const_mul P).div_const (2 + y * x)
  rw [hder.deriv]
  ring

/-- At fixed conversion x, H₂ feed fraction z and total pressure P, the derivative of the hydrogen pressure with respect to the HCl feed fraction y is 2Px(1 − z)/(2 + yx)². -/
theorem hydrogen_pressure_deriv_wrt_feed_hcl_fraction (x y z P : ℝ) (hx : 0 < x) (hy : 0 < y) (hz : 0 < z) (hP : 0 < P) :
    deriv (fun y ↦ P * (2 * z + y * x) / (2 + y * x)) y = 2 * P * x * (1 - z) / (2 + y * x) ^ 2 := by
  have hder : HasDerivAt (fun y ↦ P * (2 * z + y * x) / (2 + y * x)) _ y :=
    ((((hasDerivAt_id' _).mul_const x).const_add (2 * z)).const_mul P).fun_div (((hasDerivAt_id' _).mul_const x).const_add 2) (by positivity)
  rw [hder.deriv]
  ring

/-- The ratio of the outlet hydrogen pressure to its inlet value zP, minus 1, equals yx(1 − z)/(z(2 + yx)). -/
theorem relative_change_of_hydrogen_pressure_from_inlet_to_outlet (x y z : ℝ) (hx : 0 < x) (hy : 0 < y) (hz : 0 < z) :
    (2 * z + y * x) / (z * (2 + y * x)) - 1 = y * x * (1 - z) / (z * (2 + y * x)) := by
  field_simp
  ring

/-- The expression √(1 + 2z/y) for the limiting ratio of the unreacted fractions with and without feed hydrogen equals 2 at z = 3y/2. -/
theorem limiting_unreacted_ratio_eq_two_at_three_halves_hydrogen_to_hcl (y : ℝ) (hy : 0 < y) :
    √(1 + 2 * (3 * y / 2) / y) = 2 := by
  field_simp
  ring

end ConversionOfHydrogenChlorideOverA
